import Mathlib

/-!
# Transfer-matrix weight and scaling function of the Potts chain near zero temperature

An infinite Potts chain has Q states per site, coupling J > 0 and a field h favouring one state. Put u = exp(−J/kT). The zero-field transfer matrix has largest eigenvalue L0 = 1 + (Q − 1)u and remaining eigenvalues L1 = 1 − u. The correlation length ξ, in lattice spacings, satisfies L1/L0 = exp(−1/ξ). The scaled field is x = ξh/kT, and f is the free energy per site, measured from the zero-field ground-state energy.

As ξ → ∞ at fixed x, −ξf/kT tends to the scaling function Φ(x) = (Q − 1)/Q + μ(x), where μ(x) = −1/2 + √(1 − 4(Q − 2)x/Q + 4x²)/2. These expressions are taken as premises; the theorems are algebraic identities for them, with Q treated as a real number.
-/

open Real

namespace TransferMatrixWeightAndScalingFunction

/-- For positive Q and u and nonzero denominators, the largest zero-field eigenvalue satisfies L0 = Q/(1 + (Q − 1)·L1/L0), where the ratio L1/L0 stands for exp(−1/ξ). -/
theorem largest_eigenvalue_from_eigenvalue_ratio (Q u L0 L1 : ℝ) (hQ : 0 < Q) (hu : 0 < u) (hne : 1 + (Q - 1) * L1 / L0 ≠ 0)
    (hne1 : L0 ≠ 0) (eL0 : L0 = 1 + (Q - 1) * u) (eL1 : L1 = 1 - u) :
    L0 = Q / (1 + (Q - 1) * L1 / L0) := by
  subst eL1 eL0
  grind

/-- For positive Q, the scaling function at zero field has the value Φ(0) = (Q − 1)/Q. -/
theorem scaling_function_at_zero_field (Q : ℝ) (hQ : 0 < Q) :
    (Q - 1) / Q + ((-1) / 2 + √(1 - 4 * (Q - 2) * 0 / Q + 4 * 0 ^ 2) / 2) = (Q - 1) / Q := by
  norm_num

/-- For Q = 2, the Ising chain, the scaling function reduces to Φ(x) = √(1 + 4x²)/2. -/
theorem scaling_function_of_ising_chain (x : ℝ) :
    (2 - 1) / 2 + ((-1) / 2 + √(1 - 4 * (2 - 2) * x / 2 + 4 * x ^ 2) / 2) = √(1 + 4 * x ^ 2) / 2 := by
  ring

end TransferMatrixWeightAndScalingFunction
